import Mathlib

/-!
# Forward and backward occupations in a transistor channel with backscattering

Electrons at one energy cross the channel of a short high-electron-mobility transistor at low drain bias. The potential is taken as flat from the virtual source at x = 0 to the drain end at x = Lx, so Lx is the channel length. Scattering is elastic and reverses a carrier with probability dx/ls in a path element dx along the channel; ls is the backscattering length. The source fills the forward states at x = 0 with occupation fs, and the drain fills the backward states at x = Lx with occupation fd. At position x, fp is the occupation of the forward states and fm that of the backward states. Their difference gx = fp − fm = (fs − fd)·ls/(ls + Lx) is the same at every x.
-/

open Real

namespace ForwardAndBackwardOccupationsInA

/-- The forward occupation, which is linear in x, satisfies its flux equation: its derivative with respect to x is −(fp − fm)/ls. -/
theorem forward_occupation_satisfies_flux_equation (x Lx ls fs fd gx fp fm : ℝ) (hx : 0 < x) (hLx : 0 < Lx) (hls : 0 < ls) (hfs : 0 < fs)
    (hfd : 0 < fd) (egx : gx = (fs - fd) * ls / (ls + Lx)) (efp : fp = fs - gx * x / ls)
    (efm : fm = fp - gx) :
    deriv (fun x ↦ fs - (fs - fd) * ls / (ls + Lx) * x / ls) x = (-(fp - fm)) / ls := by
  subst efm efp egx
  have hder : HasDerivAt (fun x ↦ fs - (fs - fd) * ls / (ls + Lx) * x / ls) _ x :=
    (((hasDerivAt_id' _).const_mul ((fs - fd) * ls / (ls + Lx))).div_const ls).const_sub fs
  rw [hder.deriv]
  ring

/-- The backward occupation satisfies a flux equation with the same right-hand side: its derivative with respect to x is −(fp − fm)/ls. -/
theorem backward_occupation_satisfies_flux_equation (x Lx ls fs fd gx fp fm : ℝ) (hx : 0 < x) (hLx : 0 < Lx) (hls : 0 < ls) (hfs : 0 < fs)
    (hfd : 0 < fd) (egx : gx = (fs - fd) * ls / (ls + Lx)) (efp : fp = fs - gx * x / ls)
    (efm : fm = fp - gx) :
    deriv (fun x ↦ fs - (fs - fd) * ls / (ls + Lx) * x / ls - (fs - fd) * ls / (ls + Lx)) x = (-(fp - fm)) / ls := by
  subst efm efp egx
  have hder : HasDerivAt (fun x ↦ fs - (fs - fd) * ls / (ls + Lx) * x / ls - (fs - fd) * ls / (ls + Lx)) _ x :=
    ((((hasDerivAt_id' _).const_mul ((fs - fd) * ls / (ls + Lx))).div_const ls).const_sub fs).sub_const ((fs - fd) * ls / (ls + Lx))
  rw [hder.deriv]
  ring

/-- At the drain end, x = Lx, the backward occupation equals the occupation fd injected by the drain. -/
theorem backward_occupation_at_drain_end_eq_fd (Lx ls fs fd : ℝ) (hLx : 0 < Lx) (hls : 0 < ls) (hfs : 0 < fs) (hfd : 0 < fd) :
    fs - (fs - fd) * ls / (ls + Lx) * Lx / ls - (fs - fd) * ls / (ls + Lx) = fd := by
  field_simp
  ring

/-- At the virtual source, x = 0, the backward occupation is (1 − T)·fs + T·fd, with the transmission T = ls/(ls + Lx). -/
theorem backward_occupation_at_virtual_source (Lx ls fs fd : ℝ) (hLx : 0 < Lx) (hls : 0 < ls) (hfs : 0 < fs) (hfd : 0 < fd) :
    fs - (fs - fd) * ls / (ls + Lx) * 0 / ls - (fs - fd) * ls / (ls + Lx) = (1 - ls / (ls + Lx)) * fs + ls / (ls + Lx) * fd := by
  ring

end ForwardAndBackwardOccupationsInA
